import Mathlib

/-!
# Coverage profile for self-limiting adsorption in a plug-flow tube

From time zero, a precursor enters an initially bare tube at constant number density cs and velocity us, in plug flow without axial diffusion. Adsorption is irreversible and first order in gas density and vacant wall fraction, with rate constant ks. Here ss is wall area per gas volume, ns saturation uptake in molecules per wall area, xs distance from the inlet, and ts time.

The scaled time since the gas's leading edge passed is q (or qd) = ks·cs·(ts − xs/us). The scaled distance is z (or zd) = ks·ss·ns·xs/us. With Fd = exp(q) + exp(z) − 1, the profiles behind that edge are taken as given: the fractional coverage th (or thd) = (exp(q) − 1)/Fd, the number density cd = cs·exp(q)/Fd, and the relative density gas = exp(q)/Fd.
-/

open Real

namespace CoverageProfileForSelfLimitingAdsorption

/-- For q > 0 and z > 0, the derivative of the coverage with respect to q at fixed z equals the relative gas density times the vacant fraction, gas·(1 − th). -/
theorem profiles_satisfy_scaled_wall_balance (q z gas th : ℝ) (hq : 0 < q) (hz : 0 < z) (hne : exp q + exp z - 1 ≠ 0)
    (egas : gas = exp q / (exp q + exp z - 1)) (eth : th = (exp q - 1) / (exp q + exp z - 1)) :
    deriv (fun q ↦ (exp q - 1) / (exp q + exp z - 1)) q = gas * (1 - th) := by
  subst eth egas
  have hder : HasDerivAt (fun q ↦ (exp q - 1) / (exp q + exp z - 1)) _ q :=
    ((hasDerivAt_id' _).exp.sub_const 1).fun_div (((hasDerivAt_id' _).exp.add_const (exp z)).sub_const 1) hne
  rw [hder.deriv]
  field_simp

/-- For q > 0 and z > 0, the derivative of the relative gas density with respect to z at fixed q equals −gas·(1 − th). -/
theorem profiles_satisfy_scaled_gas_balance (q z gas th : ℝ) (hq : 0 < q) (hz : 0 < z) (hne : exp q + exp z - 1 ≠ 0)
    (egas : gas = exp q / (exp q + exp z - 1)) (eth : th = (exp q - 1) / (exp q + exp z - 1)) :
    deriv (fun z ↦ exp q / (exp q + exp z - 1)) z = (-gas) * (1 - th) := by
  subst eth egas
  have hder : HasDerivAt (fun z ↦ exp q / (exp q + exp z - 1)) _ z :=
    (hasDerivAt_const _ (exp q)).fun_div (((hasDerivAt_id' _).exp.const_add (exp q)).sub_const 1) hne
  rw [hder.deriv]
  field_simp
  ring

/-- At the inlet, z = 0, the relative gas density equals 1 for every q > 0. -/
theorem relative_density_is_one_at_inlet (q : ℝ) (hq : 0 < q) (hne : exp q + exp 0 - 1 ≠ 0) :
    exp q / (exp q + exp 0 - 1) = 1 := by
  norm_num

/-- At the leading edge of the gas, q = 0, the coverage is zero for every z > 0. -/
theorem coverage_is_zero_at_leading_edge (z : ℝ) (hz : 0 < z) (hne : exp 0 + exp z - 1 ≠ 0) :
    (exp 0 - 1) / (exp 0 + exp z - 1) = 0 := by
  norm_num

/-- At a fixed position, the derivative of the coverage formula with respect to the time ts equals the adsorption rate ks·cd·(1 − thd). -/
theorem profiles_satisfy_wall_balance_in_time (xs ts us ks cs ss ns qd zd Fd cd thd : ℝ) (hxs : 0 < xs) (hts : 0 < ts) (hus : 0 < us)
    (hks : 0 < ks) (hcs : 0 < cs) (hss : 0 < ss) (hns : 0 < ns) (hne : Fd ≠ 0)
    (hne1 : exp (ks * cs * (ts - xs / us)) + exp (ks * ss * ns * xs / us) - 1 ≠ 0)
    (eqd : qd = ks * cs * (ts - xs / us)) (ezd : zd = ks * ss * ns * xs / us)
    (eFd : Fd = exp qd + exp zd - 1) (ecd : cd = cs * exp qd / Fd)
    (ethd : thd = (exp qd - 1) / Fd) :
    deriv (fun ts ↦ (exp (ks * cs * (ts - xs / us)) - 1) / (exp (ks * cs * (ts - xs / us)) + exp (ks * ss * ns * xs / us) - 1)) ts = ks * cd * (1 - thd) := by
  subst ethd ecd eFd ezd eqd
  have hder : HasDerivAt (fun ts ↦ (exp (ks * cs * (ts - xs / us)) - 1) / (exp (ks * cs * (ts - xs / us)) + exp (ks * ss * ns * xs / us) - 1)) _ ts :=
    ((((hasDerivAt_id' _).sub_const (xs / us)).const_mul (ks * cs)).exp.sub_const 1).fun_div (((((hasDerivAt_id' _).sub_const (xs / us)).const_mul (ks * cs)).exp.add_const (exp (ks * ss * ns * xs / us))).sub_const 1) hne1
  rw [hder.deriv]
  grind

/-- For q > 0 and z > 0, the derivative of the coverage with respect to z at fixed q equals −th·(1 − th). -/
theorem coverage_obeys_logistic_equation_in_scaled_distance (q z th : ℝ) (hq : 0 < q) (hz : 0 < z) (hne : exp q + exp z - 1 ≠ 0)
    (eth : th = (exp q - 1) / (exp q + exp z - 1)) :
    deriv (fun z ↦ (exp q - 1) / (exp q + exp z - 1)) z = (-th) * (1 - th) := by
  subst eth
  have hder : HasDerivAt (fun z ↦ (exp q - 1) / (exp q + exp z - 1)) _ z :=
    (hasDerivAt_const _ (exp q - 1)).fun_div (((hasDerivAt_id' _).exp.const_add (exp q)).sub_const 1) hne
  rw [hder.deriv]
  field_simp
  ring

/-- At a fixed time, the derivative of the coverage formula with respect to the distance xs equals −(1 − thd)·[ks·(cs + ss·ns)·thd/us + ks·cs/(us·Fd)]. -/
theorem coverage_slope_along_tube_at_fixed_time (xs ts us ks cs ss ns qd zd Fd thd : ℝ) (hxs : 0 < xs) (hts : 0 < ts) (hus : 0 < us)
    (hks : 0 < ks) (hcs : 0 < cs) (hss : 0 < ss) (hns : 0 < ns) (hne : Fd ≠ 0)
    (hne1 : exp (ks * cs * (ts - xs / us)) + exp (ks * ss * ns * xs / us) - 1 ≠ 0)
    (eqd : qd = ks * cs * (ts - xs / us)) (ezd : zd = ks * ss * ns * xs / us)
    (eFd : Fd = exp qd + exp zd - 1) (ethd : thd = (exp qd - 1) / Fd) :
    deriv (fun xs ↦ (exp (ks * cs * (ts - xs / us)) - 1) / (exp (ks * cs * (ts - xs / us)) + exp (ks * ss * ns * xs / us) - 1)) xs = (-(1 - thd)) * (ks * (cs + ss * ns) / us * thd + ks * cs / us / Fd) := by
  subst ethd eFd ezd eqd
  have hder : HasDerivAt (fun xs ↦ (exp (ks * cs * (ts - xs / us)) - 1) / (exp (ks * cs * (ts - xs / us)) + exp (ks * ss * ns * xs / us) - 1)) _ xs :=
    (((((hasDerivAt_id' _).div_const us).const_sub ts).const_mul (ks * cs)).exp.sub_const 1).fun_div ((((((hasDerivAt_id' _).div_const us).const_sub ts).const_mul (ks * cs)).exp.fun_add (((hasDerivAt_id' _).const_mul (ks * ss * ns)).div_const us).exp).sub_const 1) hne1
  rw [hder.deriv]
  grind

end CoverageProfileForSelfLimitingAdsorption
